import Mathlib

/-!
# Phase steps of a waveguide heater driven by equally spaced voltages

A digital voltage source drives a heater of constant resistance on a waveguide. In thermal steady state the added optical phase is proportional to the dissipated power, hence to the square of the voltage. An N-bit source has codes k = 0, 1, …, m, where m = 2^N − 1, giving equally spaced voltages from zero. With pm the phase at the top code m, code k gives the phase pm·(k/m)². The step arriving at code k is its phase minus that of code k − 1; the mean step is pm/m.

In the last two theorems the source instead starts at a positive voltage b, measured in units of the voltage increment. Code k then gives the phase (b + k)², in units of the phase produced by a voltage of one increment.

The theorems treat k, m, pm and b as positive real numbers.
-/

open Real

namespace PhaseStepsOfAWaveguideHeater

/-- The phase step from code k − 1 to code k is pm·(2k − 1)/m². -/
theorem phase_step_at_code (k m pm : ℝ) (hk : 0 < k) (hm : 0 < m) (hpm : 0 < pm) :
    pm * (k / m) ^ 2 - pm * ((k - 1) / m) ^ 2 = pm * (2 * k - 1) / m ^ 2 := by
  ring

/-- The step arriving at code k + 1 exceeds the step arriving at code k by 2·pm/m², independently of k. -/
theorem successive_steps_differ_by_constant (k m pm : ℝ) (hk : 0 < k) (hm : 0 < m) (hpm : 0 < pm) :
    pm * ((k + 1) ^ 2 - 2 * k ^ 2 + (k - 1) ^ 2) / m ^ 2 = 2 * pm / m ^ 2 := by
  ring

/-- The top step, from code m − 1 to code m, is 2 − 1/m times the mean step. -/
theorem top_step_over_mean_step (m pm : ℝ) (hm : 0 < m) (hpm : 0 < pm) :
    (pm - pm * ((m - 1) / m) ^ 2) / (pm / m) = 2 - 1 / m := by
  field_simp
  ring

/-- At k = (m + 1)/2, the step pm·(2k − 1)/m² equals the mean step pm/m. -/
theorem step_at_middle_code_equals_mean (m pm : ℝ) (hm : 0 < m) (hpm : 0 < pm) :
    pm * (2 * ((m + 1) / 2) - 1) / m ^ 2 = pm / m := by
  field_simp
  ring

/-- The gap between the top phase pm and the phase pm·(1 − 1/m)², reached one voltage increment below full scale, has width pm·(2m − 1)/m². -/
theorem top_phase_gap_width (m pm : ℝ) (hm : 0 < m) (hpm : 0 < pm) :
    pm * (1 - (1 - 1 / m) ^ 2) = pm * (2 * m - 1) / m ^ 2 := by
  field_simp
  ring

/-- The ratio of the top step pm·(2m − 1)/m² to the estimate 2·pm/(m + 1), that is 2·pm/2^N, is 1 + (m − 1)/(2m²). -/
theorem top_step_over_bit_estimate (m pm : ℝ) (hm : 0 < m) (hpm : 0 < pm) :
    pm * (2 * m - 1) / m ^ 2 / (2 * pm / (m + 1)) = 1 + (m - 1) / (2 * m ^ 2) := by
  field_simp
  ring

/-- For a source starting at the offset b, the step arriving at code k is 2b + 2k − 1, in units of the phase produced by a voltage of one increment. -/
theorem phase_step_with_voltage_offset (k b : ℝ) (hk : 0 < k) (hb : 0 < b) :
    (b + k) ^ 2 - (b + k - 1) ^ 2 = 2 * b + 2 * k - 1 := by
  ring

/-- For a source starting at the offset b, the ratio of the top step to the mean step (the covered phase range divided by m) is 1 + (m − 1)/(2b + m). -/
theorem top_step_over_mean_step_with_voltage_offset (m b : ℝ) (hm : 0 < m) (hb : 0 < b) (hne : ((b + m) ^ 2 - b ^ 2) / m ≠ 0) :
    ((b + m) ^ 2 - (b + m - 1) ^ 2) / (((b + m) ^ 2 - b ^ 2) / m) = 1 + (m - 1) / (2 * b + m) := by
  grind

end PhaseStepsOfAWaveguideHeater
